import Mathlib

/-!
# Mixing of an additive with a random copolymer

An additive C is blended with a random copolymer (units A and B, uniform chain length and composition) on a filled lattice with z neighbours per cell, random contacts and Flory–Huggins entropy. Volume fractions are p for the additive, pA and pB for A and B in the blend, and x for A within the copolymer. eA, eB, eC are like-contact energies, eAB, eAC, eBC unlike ones; cAB = z(eAB − (eA + eB)/2) and likewise cAC, cBC are exchange energies. umix, ucop and uadd are contact energies per cell of blend, pure copolymer and pure additive. An additive molecule fills n cells, a chain N, an A unit s and a B unit one. a and b are the excesses of cAC/(k_B T) and cBC/(k_B T) over (1/√n + 1/√N)²/2. y is the fraction of units that are A, xofy the value of x calculated from y.
-/

open Real

namespace MixingOfAnAdditiveWithA

/-- The change in contact energy per cell on mixing pure additive and pure copolymer is p(1 − p) times the effective exchange energy x cAC + (1 − x) cBC − x(1 − x) cAB. -/
theorem contact_energy_of_mixing_eq_mul_effective_exchange_energy (p x z eA eB eC eAB eAC eBC cAB cAC cBC uadd ucop pA pB umix : ℝ) (hp : 0 < p)
    (hx : 0 < x) (ecAB : cAB = z * (eAB - (eA + eB) / 2))
    (ecAC : cAC = z * (eAC - (eA + eC) / 2)) (ecBC : cBC = z * (eBC - (eB + eC) / 2))
    (euadd : uadd = z / 2 * eC)
    (eucop : ucop = z / 2 * (x ^ 2 * eA + (1 - x) ^ 2 * eB + 2 * x * (1 - x) * eAB))
    (epA : pA = x * (1 - p)) (epB : pB = (1 - x) * (1 - p))
    (eumix : umix = z / 2 * (pA ^ 2 * eA + pB ^ 2 * eB + p ^ 2 * eC + 2 * pA * pB * eAB + 2 * pA * p * eAC + 2 * pB * p * eBC)) :
    umix - (1 - p) * ucop - p * uadd = p * (1 - p) * (x * cAC + (1 - x) * cBC - x * (1 - x) * cAB) := by
  subst eumix epB epA eucop euadd ecBC ecAC ecAB
  ring

/-- The entropic part of the second derivative of the free energy of mixing (per cell, in units of k_B T) with respect to p, 1/(np) + 1/(N(1 − p)), equals (1/√n + 1/√N)² plus a squared term divided by p(1 − p). -/
theorem entropic_curvature_eq_sq_add_sq_div (p n N : ℝ) (hp : 0 < p) (hn : 0 < n) (hN : 0 < N) (hne : N * (1 - p) ≠ 0)
    (hne1 : p * (1 - p) ≠ 0) :
    1 / (n * p) + 1 / (N * (1 - p)) = (1 / √n + 1 / √N) ^ 2 + ((1 - p) / √n - p / √N) ^ 2 / (p * (1 - p)) := by
  grind

/-- The smallest value of cAB/(k_B T) that allows mixing at all loadings for composition x, a/(1 − x) + b/x, equals (√a + √b)² plus a squared term divided by x(1 − x). -/
theorem required_ab_repulsion_eq_sq_add_sq_div (x a b : ℝ) (hx : 0 < x) (ha : 0 < a) (hb : 0 < b) (hne : 1 - x ≠ 0)
    (hne1 : x * (1 - x) ≠ 0) :
    a / (1 - x) + b / x = (√a + √b) ^ 2 + (x * √a - (1 - x) * √b) ^ 2 / (x * (1 - x)) := by
  grind

/-- Converting the fraction y of A units into the volume fraction of A within the copolymer, and this back into a fraction of units, returns y. -/
theorem unit_fraction_recovered_from_volume_fraction (y s xofy : ℝ) (hy : 0 < y) (hs : 0 < s) (hne : s * y + 1 - y ≠ 0)
    (hne1 : xofy + s * (1 - xofy) ≠ 0) (exofy : xofy = s * y / (s * y + 1 - y)) :
    xofy / (xofy + s * (1 - xofy)) = y := by
  subst exofy
  field_simp
  ring

end MixingOfAnAdditiveWithA
